import Mathlib

/-!
# Phosphorus diffusion in silicon with perturbed point-defect concentrations

Phosphorus in silicon diffuses only as pairs with self-interstitials or vacancies, in local pairing equilibrium, under intrinsic conditions and with spatially uniform defect concentrations. CI and CV are the concentrations of free interstitials and vacancies, CIs and CVs their equilibrium values. dI and dV are the mean diffusivities of the two kinds of pair. KI and KV are pairing coefficients: KI·CI and KV·CV are the ratios of each kind of pair to substitutional phosphorus. Their sum is r, with equilibrium value rs. Dgen is the diffusivity of total phosphorus, Deq its equilibrium value, and fgen the interstitial share of Deq.

For the symbols f and v, pairs are also dilute and the defects are in recombination equilibrium, CI·CV = CIs·CVs. Then f is the equilibrium interstitial share, v = CV/CVs, and the diffusivity relative to equilibrium is f/v + (1 − f)·v.
-/

open Real

namespace PhosphorusDiffusionInSiliconWithPerturbed

/-- The phosphorus diffusivity relative to its equilibrium value is the sum of the interstitial and vacancy concentration ratios, weighted by their equilibrium shares of diffusion, times the pair-fraction factor (1 + rs)/(1 + r). -/
theorem diffusivity_ratio_eq_pair_factor_mul_weighted_defect_ratios (dI dV KI KV CI CV CIs CVs rs Deq r Dgen fgen : ℝ) (hdI : 0 < dI) (hdV : 0 < dV)
    (hKI : 0 < KI) (hKV : 0 < KV) (hCI : 0 < CI) (hCV : 0 < CV) (hCIs : 0 < CIs)
    (hCVs : 0 < CVs) (ers : rs = KI * CIs + KV * CVs)
    (eDeq : Deq = (dI * KI * CIs + dV * KV * CVs) / (1 + rs)) (er : r = KI * CI + KV * CV)
    (eDgen : Dgen = (dI * KI * CI + dV * KV * CV) / (1 + r))
    (efgen : fgen = dI * KI * CIs / (dI * KI * CIs + dV * KV * CVs)) :
    Dgen / Deq = (1 + rs) / (1 + r) * (fgen * CI / CIs + (1 - fgen) * CV / CVs) := by
  subst efgen eDgen er eDeq ers
  field_simp
  ring

/-- The relative change in diffusivity from equilibrium, f/v + (1 − f)·v − 1, equals (1 − f)/v times the product of v − 1 and v − f/(1 − f). -/
theorem relative_diffusivity_change_factorisation (f v : ℝ) (hf : 0 < f) (hv : 0 < v) (hne : 1 - f ≠ 0) :
    f / v + (1 - f) * v - 1 = (1 - f) / v * (v - 1) * (v - f / (1 - f)) := by
  field_simp
  ring

end PhosphorusDiffusionInSiliconWithPerturbed
